import Mathlib

/-!
# Orbit and throw of an electron beam in a uniform magnetic field

An electron (mass m, charge −e), accelerated through a voltage V, leaves the origin along +x in a uniform magnetic field B along +z, with y upward and no other forces. Nonrelativistically, it circles with gyroradius r = √(2mV/e)/B and angular frequency w = eB/m; at time t it is at x = r sin(wt), y = r(1 − cos(wt)). It descends onto a horizontal target at height hh (0 < hh < 2r); the throw is −x at the landing point.

The variable e1 is the relative voltage change, V = V₀(1 + e1). Where e1 appears, r means the nominal nonrelativistic gyroradius at V₀, and the perturbed one is r√(1 + e1). With c the speed of light and kap = eV₀/(mc²), the relativistic gyroradius is r√((1 + e1)(1 + kap(1 + e1)/2)).
-/

open Real

namespace OrbitAndThrowOfAnElectron

/-- The change 2r(√(1 + e1) − 1) of the orbit's diameter has derivative r with respect to the relative voltage change e1 at e1 = 0. -/
theorem gyrodiameter_change_deriv_eq_nominal_radius (r : ℝ) (hr : 0 < r) :
    deriv (fun e1 ↦ 2 * r * (√(1 + e1) - 1)) 0 = r := by
  have hder : HasDerivAt (fun e1 ↦ 2 * r * (√(1 + e1) - 1)) _ 0 :=
    ((((hasDerivAt_id' _).const_add 1).sqrt (by positivity)).sub_const 1).const_mul (2 * r)
  rw [hder.deriv]
  ring

/-- On the circular orbit, the horizontal velocity dx/dt equals the launch speed r·w minus w times the height y = r(1 − cos(wt)). -/
theorem horizontal_velocity_linear_in_height (r w t : ℝ) (hr : 0 < r) (hw : 0 < w) (ht : 0 < t) :
    deriv (fun t ↦ r * sin (w * t)) t = r * w - w * r * (1 - cos (w * t)) := by
  have hder : HasDerivAt (fun t ↦ r * sin (w * t)) _ t :=
    ((hasDerivAt_id' _).const_mul w).sin.const_mul r
  rw [hder.deriv]
  ring

/-- On the circular orbit, the vertical velocity dy/dt equals w times the horizontal displacement x = r sin(wt). -/
theorem vertical_velocity_proportional_to_horizontal_displacement (r w t : ℝ) (hr : 0 < r) (hw : 0 < w) (ht : 0 < t) :
    deriv (fun t ↦ r * (1 - cos (w * t))) t = w * r * sin (w * t) := by
  have hder : HasDerivAt (fun t ↦ r * (1 - cos (w * t))) _ t :=
    (((hasDerivAt_id' _).const_mul w).cos.const_sub 1).const_mul r
  rw [hder.deriv]
  ring

/-- The expression r² − (r − hh)² for the squared throw of a horizontally launched beam equals 2·r·hh − hh². -/
theorem squared_throw_expansion_for_horizontal_launch (r hh : ℝ) (hr : 0 < r) (hhh : 0 < hh) :
    r ^ 2 - (r - hh) ^ 2 = 2 * r * hh - hh ^ 2 := by
  ring

/-- The relativistic gyroradius, in units of the nominal nonrelativistic one, has derivative (1 + kap)/(2√(1 + kap/2)) with respect to the relative voltage change e1 at e1 = 0. -/
theorem relativistic_gyroradius_deriv_at_nominal_voltage (kap : ℝ) (hkap : 0 < kap) :
    deriv (fun e1 ↦ √((1 + e1) * (1 + kap * (1 + e1) / 2))) 0 = (1 + kap) / (2 * √(1 + kap / 2)) := by
  have hder : HasDerivAt (fun e1 ↦ √((1 + e1) * (1 + kap * (1 + e1) / 2))) _ 0 :=
    (((hasDerivAt_id' _).const_add 1).fun_mul (((((hasDerivAt_id' _).const_add 1).const_mul kap).div_const 2).const_add 1)).sqrt (by positivity)
  rw [hder.deriv]
  ring

end OrbitAndThrowOfAnElectron
